import Mathlib

/-!
# Quantum correction to the classical T² law of an anharmonic oscillator

An oscillator of mass m at fixed volume has the potential V(x) = kx²/2 + ax³ + bx⁴. Its anharmonic free energy, the difference from the harmonic oscillator with the same k and m, is taken to first order in p = b/k² and q = a²/k³. At high temperature T it is A1·T² + B1, up to terms that vanish as T grows. Here A1 = k_B²(3p − 15q/2) is the classical coefficient and B1 = (ħω)²(p/2 − 3q/4) the first quantum correction, with ω = √(k/m). Before this expansion, the temperature-dependent part of the quantum free energy is proportional to 1/(4 sinh²(w/(2T))), where w = ħω/k_B is a temperature; its classical counterpart is T²/w² with the same prefactor. The symbol q does not appear in the theorems: where the couplings enter, it is set to 2p/5.
-/

open Real

namespace QuantumCorrectionToTheClassicalT

/-- For the anharmonic free energy F = A1·T² + B1 with positive A1 and B1, the internal energy F − T·dF/dT is −A1·T² + B1. -/
theorem anharmonic_internal_energy_of_quadratic_free_energy (T A1 B1 : ℝ) (hT : 0 < T) (hA1 : 0 < A1) (hB1 : 0 < B1) :
    A1 * T ^ 2 + B1 - T * deriv (fun T ↦ A1 * T ^ 2 + B1) T = (-A1) * T ^ 2 + B1 := by
  have hder : HasDerivAt (fun T ↦ A1 * T ^ 2 + B1) _ T :=
    (((hasDerivAt_id' _).fun_pow 2).const_mul A1).add_const B1
  rw [hder.deriv]
  ring

/-- The temperature derivative of the quantum factor 1/(4 sinh²(w/(2T))), divided by the derivative 2T/w² of its classical counterpart, equals (w/(2T))³ cosh(w/(2T))/sinh³(w/(2T)). This is the ratio of the quantum to the classical anharmonic entropy when A1 is nonzero. -/
theorem quantum_to_classical_anharmonic_entropy_ratio (T w : ℝ) (hT : 0 < T) (hw : 0 < w) :
    deriv (fun T ↦ 1 / (4 * (sinh (w / (2 * T))) ^ 2)) T / (2 * T / w ^ 2) = (w / (2 * T)) ^ 3 * cosh (w / (2 * T)) / (sinh (w / (2 * T))) ^ 3 := by
  have hder : HasDerivAt (fun T ↦ 1 / (4 * (sinh (w / (2 * T))) ^ 2)) _ T :=
    (hasDerivAt_const _ 1).fun_div ((((hasDerivAt_const _ w).fun_div ((hasDerivAt_id' _).const_mul 2) (by positivity)).sinh.fun_pow 2).const_mul 4) (by positivity)
  rw [hder.deriv]
  field_simp
  ring

/-- For q = 2p/5, the combination 3p − 15q/2 in the classical T² coefficient is zero. -/
theorem classical_coefficient_vanishes_at_q_eq_two_fifths_p (p : ℝ) (hp : 0 < p) :
    3 * p - 15 * (2 * p / 5) / 2 = 0 := by
  ring

/-- For q = 2p/5, the combination p/2 − 3q/4 in the constant quantum correction equals p/5. -/
theorem quantum_constant_at_q_eq_two_fifths_p (p : ℝ) (hp : 0 < p) :
    p / 2 - 3 * (2 * p / 5) / 4 = p / 5 := by
  ring

end QuantumCorrectionToTheClassicalT
